import Mathlib

/-!
# Onsager theory of hard particles: rod volume fraction, osmotic pressure and chemical potential

Hard rods or thin discs form a uniform phase with number density ρ and orientational distribution ψ. The virial expansion is cut off after the pair term. The dimensionless density cc is c = ρB₂, where B₂ is the isotropic second virial coefficient. For long rods of length Lr = L and diameter Dr = D, B₂ = πL²D/4.

Up to a constant, the free energy per particle in units of kT is f = ln c + σ + cη. Here ss is σ = ⟨ψ ln ψ⟩, the orientational entropy lost per particle in units of k, and ee is η, the mean excluded volume relative to its isotropic value. The osmotic pressure Π and chemical potential μ follow from ΠB₂/kT = c² df/dc and, up to a constant, μ/kT = d(cf)/dc. These derivatives hold σ and η fixed, because f is stationary in ψ at equilibrium.
-/

open Real

namespace OnsagerTheoryOfHardParticlesRod

/-- For positive c, L and D, the volume fraction of long rods, the number density c/(πL²D/4) times the rod volume πD²L/4, equals cD/L. -/
theorem rod_volume_fraction_eq_density_mul_diameter_div_length (Lr Dr cc : ℝ) (hLr : 0 < Lr) (hDr : 0 < Dr) (hcc : 0 < cc) :
    cc / (π * Lr ^ 2 * Dr / 4) * π * Dr ^ 2 * Lr / 4 = cc * Dr / Lr := by
  field_simp

/-- For positive c, σ and η, the reduced osmotic pressure c² df/dc, with f = ln c + σ + cη differentiated at fixed σ and η, equals c + ηc². -/
theorem reduced_osmotic_pressure_from_free_energy (cc ss ee : ℝ) (hcc : 0 < cc) (hss : 0 < ss) (hee : 0 < ee) :
    cc ^ 2 * deriv (fun cc ↦ log cc + ss + cc * ee) cc = cc + ee * cc ^ 2 := by
  have hder : HasDerivAt (fun cc ↦ log cc + ss + cc * ee) _ cc :=
    (((hasDerivAt_id' _).log (by positivity)).add_const ss).fun_add ((hasDerivAt_id' _).mul_const ee)
  rw [hder.deriv]
  field_simp

/-- For positive c, σ and η, the reduced chemical potential d(cf)/dc, with f = ln c + σ + cη and with σ and η held fixed, equals ln c + 1 + σ + 2ηc. -/
theorem reduced_chemical_potential_from_free_energy (cc ss ee : ℝ) (hcc : 0 < cc) (hss : 0 < ss) (hee : 0 < ee) :
    deriv (fun cc ↦ cc * (log cc + ss + cc * ee)) cc = log cc + 1 + ss + 2 * ee * cc := by
  have hder : HasDerivAt (fun cc ↦ cc * (log cc + ss + cc * ee)) _ cc :=
    (hasDerivAt_id' _).fun_mul ((((hasDerivAt_id' _).log (by positivity)).add_const ss).fun_add ((hasDerivAt_id' _).mul_const ee))
  rw [hder.deriv]
  field_simp
  ring

end OnsagerTheoryOfHardParticlesRod
